import Mathlib

/-!
# Threading dislocations escaping from a rectangular growth window

A crystal grows in a rectangular window of width W and length L with vertical walls. Its threading dislocations (threads) start uniformly on the floor, run straight at elevation θ and azimuth φ from the width direction, and end at their first wall contact. With p = cotθ·|cosφ|/W and q = cotθ·|sinφ|/L, the fraction of threads of one direction surviving to height H (or z) is (1−pH)(1−qH), while neither factor is negative. The symbol u denotes a prescribed surviving fraction.

For four equally populated directions with θ = 45° and azimuths diagonal to the walls, dd = H/√2 is each thread's displacement along both width and length. For 2·dd ≤ min(W, L), the survivor density relative to the starting density is 1 in the central rectangle, 1/2 in the edge strips of width dd, and 1/4 in the corner squares.
-/

open Real

namespace ThreadingDislocationsEscapingFromARectangular

/-- The lost fraction 1 − (1 − pH)(1 − qH) equals pH + qH − pqH²: the relative areas of the floor strips along a side wall and an end wall, minus that of their shared corner. -/
theorem lost_fraction_expansion (p q H : ℝ) (hp : 0 < p) (hq : 0 < q) (hH : 0 < H) :
    1 - (1 - p * H) * (1 - q * H) = p * H + q * H - p * q * H ^ 2 := by
  ring

/-- The discriminant (p + q)² − 4pq(1 − u) of the quadratic equation for the height at which the surviving fraction is u equals (p − q)² + 4pqu. -/
theorem discriminant_for_prescribed_surviving_fraction (p q u : ℝ) (hp : 0 < p) (hq : 0 < q) (hu : 0 < u) :
    (p + q) ^ 2 - 4 * p * q * (1 - u) = (p - q) ^ 2 + 4 * p * q * u := by
  ring

/-- The negative derivative of (1 − pz)(1 − qz) with respect to the height z is the sum of p(1 − qz) and q(1 − pz), the loss rates at the side walls and at the end walls. -/
theorem loss_rate_eq_sum_of_wall_rates (p q z : ℝ) (hp : 0 < p) (hq : 0 < q) (hz : 0 < z) :
    -deriv (fun z ↦ (1 - p * z) * (1 - q * z)) z = p * (1 - q * z) + q * (1 - p * z) := by
  have hder : HasDerivAt (fun z ↦ (1 - p * z) * (1 - q * z)) _ z :=
    (((hasDerivAt_id' _).const_mul p).const_sub 1).fun_mul (((hasDerivAt_id' _).const_mul q).const_sub 1)
  rw [hder.deriv]
  ring

/-- The areas of the central rectangle, the four edge strips and the four corner squares, weighted by the relative survivor densities 1, 1/2 and 1/4, add up to (W − dd)(L − dd). -/
theorem density_weighted_area_of_survivors (W L dd : ℝ) (hW : 0 < W) (hL : 0 < L) (hdd : 0 < dd) :
    (W - 2 * dd) * (L - 2 * dd) + (2 * dd * (L - 2 * dd) + 2 * dd * (W - 2 * dd)) / 2 + 4 * dd ^ 2 / 4 = (W - dd) * (L - dd) := by
  ring

end ThreadingDislocationsEscapingFromARectangular
